import Mathlib

/-!
# Abbe error of a stage interferometer: symmetry and slope at zero pitch

An interferometer measures the position of a rigid stage. Its beam strikes a flat mirror on the stage, passes through a cube corner and strikes the mirror again. The refractive index is uniform, motion stays in the vertical x–z plane, and the measured stage point is held in the exposure plane z = 0.

t is the pitch angle, with the mirror normal (cos t, sin t) pointing into the stage. hh is the depth of the cube-corner vertex below the exposure plane. ss is the distance along x from that vertex to the mirror at zero pitch. LL is the distance from the mirror to the measured point along the normal. These three lengths are taken positive.

The theorems take as given the geometric expression for the position error Eab, estimated minus true position:

Eab = hh·sin t·cos t − (ss + LL)·sin²t + LL·(1 − cos t).
-/

open Real

namespace AbbeErrorOfAStageInterferometer

/-- Reversing the signs of a positive height offset hh and a positive pitch t together leaves the position error Eab unchanged. -/
theorem position_error_unchanged_by_reversing_offset_and_pitch (hh ss LL t Eab : ℝ) (hhh : 0 < hh) (hss : 0 < ss) (hLL : 0 < LL) (ht : 0 < t)
    (eEab : Eab = hh * sin t * cos t - (ss + LL) * (sin t) ^ 2 + LL * (1 - cos t)) :
    (-hh) * sin (-t) * cos (-t) - (ss + LL) * (sin (-t)) ^ 2 + LL * (1 - cos (-t)) = Eab := by
  subst eEab
  norm_num

/-- The derivative of the position error with respect to the pitch t, at t = 0, equals the height offset hh. -/
theorem position_error_slope_at_zero_pitch_eq_offset (hh ss LL : ℝ) (hhh : 0 < hh) (hss : 0 < ss) (hLL : 0 < LL) :
    deriv (fun t ↦ hh * sin t * cos t - (ss + LL) * (sin t) ^ 2 + LL * (1 - cos t)) 0 = hh := by
  have hder : HasDerivAt (fun t ↦ hh * sin t * cos t - (ss + LL) * (sin t) ^ 2 + LL * (1 - cos t)) _ 0 :=
    ((((hasDerivAt_id' _).sin.const_mul hh).fun_mul (hasDerivAt_id' _).cos).fun_sub (((hasDerivAt_id' _).sin.fun_pow 2).const_mul (ss + LL))).fun_add (((hasDerivAt_id' _).cos.const_sub 1).const_mul LL)
  rw [hder.deriv]
  norm_num

end AbbeErrorOfAStageInterferometer
